import Mathlib

/-!
# Image charge and subband wave function at a semiconductor–insulator interface

A carrier of charge q, taken positive here, sits at height d above the plane z = 0. A semiconductor of absolute permittivity es fills z > 0, and an insulator of absolute permittivity ei fills z < 0. Both media are linear, isotropic and homogeneous, the plane carries no free charge, and the static polarisation follows the carrier's position. In z > 0 the potential is that of the carrier and an image charge q1 = kap·q at z = −d, with kap = (es − ei)/(es + ei). In z < 0 it is that of a charge q − q1 at z = d. The distance from the axis through the carrier, perpendicular to the plane, is rho. For the lowest subband the insulator is a hard wall, and the wave function at the carrier's height z is the Fang–Howard function √(b³/2)·z·exp(−bz/2), where b is a positive parameter of dimension inverse length.
-/

open Real

namespace ImageChargeAndSubbandWaveFunction

/-- At the interface z = 0, the potential of the carrier and its image on the semiconductor side equals the potential on the insulator side. -/
theorem image_potentials_agree_at_interface (rho d q es ei : ℝ) (hrho : 0 < rho) (hd : 0 < d) (hq : 0 < q) (hes : 0 < es)
    (hei : 0 < ei) (hne : √(rho ^ 2 + (0 - d) ^ 2) ≠ 0) (hne1 : √(rho ^ 2 + (0 + d) ^ 2) ≠ 0) :
    (q / √(rho ^ 2 + (0 - d) ^ 2) + (es - ei) / (es + ei) * q / √(rho ^ 2 + (0 + d) ^ 2)) / (4 * π * es) = (q - (es - ei) / (es + ei) * q) / √(rho ^ 2 + (0 - d) ^ 2) / (4 * π * ei) := by
  field_simp
  ring

/-- At z = 0, the permittivity times the z-derivative of the potential is the same on both sides, so the normal component of the displacement is continuous there. -/
theorem normal_displacement_agrees_at_interface (rho d q es ei : ℝ) (hrho : 0 < rho) (hd : 0 < d) (hq : 0 < q) (hes : 0 < es)
    (hei : 0 < ei) (hne : √(rho ^ 2 + (0 - d) ^ 2) ≠ 0) (hne1 : √(rho ^ 2 + (0 + d) ^ 2) ≠ 0) :
    es * deriv (fun z ↦ (q / √(rho ^ 2 + (z - d) ^ 2) + (es - ei) / (es + ei) * q / √(rho ^ 2 + (z + d) ^ 2)) / (4 * π * es)) 0 = ei * deriv (fun z ↦ (q - (es - ei) / (es + ei) * q) / √(rho ^ 2 + (z - d) ^ 2) / (4 * π * ei)) 0 := by
  have hder1 : HasDerivAt (fun z ↦ (q / √(rho ^ 2 + (z - d) ^ 2) + (es - ei) / (es + ei) * q / √(rho ^ 2 + (z + d) ^ 2)) / (4 * π * es)) _ 0 :=
    (((hasDerivAt_const _ q).fun_div (((((hasDerivAt_id' _).sub_const d).fun_pow 2).const_add (rho ^ 2)).sqrt (by positivity)) (by positivity)).fun_add ((hasDerivAt_const _ ((es - ei) / (es + ei) * q)).fun_div (((((hasDerivAt_id' _).add_const d).fun_pow 2).const_add (rho ^ 2)).sqrt (by positivity)) (by positivity))).div_const (4 * π * es)
  have hder2 : HasDerivAt (fun z ↦ (q - (es - ei) / (es + ei) * q) / √(rho ^ 2 + (z - d) ^ 2) / (4 * π * ei)) _ 0 :=
    ((hasDerivAt_const _ (q - (es - ei) / (es + ei) * q)).fun_div (((((hasDerivAt_id' _).sub_const d).fun_pow 2).const_add (rho ^ 2)).sqrt (by positivity)) (by positivity)).div_const (4 * π * ei)
  rw [hder1.deriv, hder2.deriv]
  field_simp
  ring

/-- The negative derivative of the image energy kap·q²/(16π·es·d) with respect to the carrier's height d equals the Coulomb force between the carrier and an image charge q1 at distance 2d. -/
theorem neg_deriv_image_energy_eq_image_force (d q es ei kap q1 : ℝ) (hd : 0 < d) (hq : 0 < q) (hes : 0 < es) (hei : 0 < ei)
    (ekap : kap = (es - ei) / (es + ei)) (eq1 : q1 = kap * q) :
    -deriv (fun d ↦ (es - ei) / (es + ei) * q ^ 2 / (16 * π * es * d)) d = q * q1 / (4 * π * es * (2 * d) ^ 2) := by
  subst eq1 ekap
  have hder : HasDerivAt (fun d ↦ (es - ei) / (es + ei) * q ^ 2 / (16 * π * es * d)) _ d :=
    (hasDerivAt_const _ ((es - ei) / (es + ei) * q ^ 2)).fun_div ((hasDerivAt_id' _).const_mul (16 * π * es)) (by positivity)
  rw [hder.deriv]
  field_simp
  ring

/-- The derivative of the Fang–Howard function with respect to z is √(b³/2)·(1 − bz/2)·exp(−bz/2) for z > 0. -/
theorem deriv_fang_howard_function (z b : ℝ) (hz : 0 < z) (hb : 0 < b) :
    deriv (fun z ↦ √(b ^ 3 / 2) * z * exp ((-b) * z / 2)) z = √(b ^ 3 / 2) * (1 - b * z / 2) * exp ((-b) * z / 2) := by
  have hder : HasDerivAt (fun z ↦ √(b ^ 3 / 2) * z * exp ((-b) * z / 2)) _ z :=
    ((hasDerivAt_id' _).const_mul (√(b ^ 3 / 2))).fun_mul (((hasDerivAt_id' _).const_mul (-b)).div_const 2).exp
  rw [hder.deriv]
  ring

end ImageChargeAndSubbandWaveFunction
